import Mathlib

/-!
# Level at the end of a semi-infinite chain: Green's function and bound-state weight

A single level is coupled to the first site of a semi-infinite chain with one orbital per site. The electrons are independent, spin is left out, and energies are measured from the chain's on-site energy. The hopping between neighbouring chain sites is s, and the coupling between the level and the first site is u. For an energy E above the band, q is the number between 0 and 1 with E = s(q + 1/q). The Green's function of the isolated chain at its first site is then g = q/s. The self-energy of the level is Σ = u²g, with the energy derivative dΣ/dE = −u²q²/(s²(1 − q²)). A bound state at E has the weight 1/(1 − dΣ/dE) on the level.
-/

open Real

namespace LevelAtTheEndOfA

/-- At the energy E = s(q + 1/q), the end-site Green's function g = q/s satisfies the recursion g = 1/(E − s²g) of the semi-infinite chain. -/
theorem end_site_green_function_satisfies_recursion (s q : ℝ) (hs : 0 < s) (hq : 0 < q) (hne : s * (q + 1 / q) - s ^ 2 * (q / s) ≠ 0) :
    1 / (s * (q + 1 / q) - s ^ 2 * (q / s)) = q / s := by
  field_simp
  ring

/-- With the slope of the self-energy written in terms of q, the bound-state weight on the level 1/(1 − dΣ/dE) equals (1 − q²)/(1 − q² + u²q²/s²). -/
theorem bound_state_weight_from_self_energy_slope (s u q : ℝ) (hs : 0 < s) (hu : 0 < u) (hq : 0 < q)
    (hne : 1 + u ^ 2 * q ^ 2 / (s ^ 2 * (1 - q ^ 2)) ≠ 0) (hne1 : s ^ 2 * (1 - q ^ 2) ≠ 0)
    (hne2 : 1 - q ^ 2 + u ^ 2 * q ^ 2 / s ^ 2 ≠ 0) :
    1 / (1 + u ^ 2 * q ^ 2 / (s ^ 2 * (1 - q ^ 2))) = (1 - q ^ 2) / (1 - q ^ 2 + u ^ 2 * q ^ 2 / s ^ 2) := by
  grind

end LevelAtTheEndOfA
